import Mathlib

/-!
# Voltage window of a NAND gate made of three magnetic tunnel junctions

Three identical magnetic tunnel junctions have bias-independent resistances R (parallel state, logic 0) and R(1+T) (antiparallel state, logic 1), where T > 0 is the tunnel magnetoresistance ratio. Two inputs, connected in parallel, are in series with an output preset to 0. A voltage pulse switches a junction from 0 to 1 if its current exceeds the critical current I_c; state 1 is stable. Wire resistance is neglected.

All voltages are in units of I_c·R. The output current reaches I_c at V_min = 1 + (1+T)/(2+T) for inputs 01 or 10, and at V_max = 1 + (1+T)/2 for inputs 11, so the output becomes the NAND of the inputs between these limits. For inputs 01 or 10, before the output switches, the current through the input in state 0 reaches I_c at the disturb voltage V_d = (3+2T)/(1+T).
-/

open Real

namespace VoltageWindowOfANandGate

/-- For T > 0, the width V_max − V_min of the NAND voltage window equals T(1+T)/(2(2+T)) in units of I_c·R. -/
theorem nand_voltage_window_width (T : ℝ) (hT : 0 < T) :
    1 + (1 + T) / 2 - (1 + (1 + T) / (2 + T)) = T * (1 + T) / (2 * (2 + T)) := by
  field_simp
  ring

/-- For T > 0, the relative half-width (V_max − V_min)/(V_max + V_min) of the NAND voltage window equals T(1+T)/(T² + 9T + 12). -/
theorem nand_window_relative_half_width (T : ℝ) (hT : 0 < T) :
    (1 + (1 + T) / 2 - (1 + (1 + T) / (2 + T))) / (1 + (1 + T) / 2 + (1 + (1 + T) / (2 + T))) = T * (1 + T) / (T ^ 2 + 9 * T + 12) := by
  field_simp
  ring

/-- For T > 0, the difference V_d − V_max between the input disturb voltage and the upper limit of the window equals (3 − T²)/(2(1+T)) in units of I_c·R. -/
theorem input_disturb_voltage_minus_upper_limit (T : ℝ) (hT : 0 < T) :
    (3 + 2 * T) / (1 + T) - (1 + (1 + T) / 2) = (3 - T ^ 2) / (2 * (1 + T)) := by
  field_simp
  ring

end VoltageWindowOfANandGate
